import Mathlib

/-!
# Floor etch rate in a long silicon trench

Neutral radicals enter a long rectangular silicon trench through its mouth with a uniform flux and the cosine law of directions. Inside they collide only with surfaces. The inert side walls re-emit every radical with the cosine law, and so does the floor, uniformly over its width, when a radical does not react there.

kk is the probability that an entering radical reaches the floor plane before it returns to the mouth. ss is the probability that a radical reacts when it hits the floor. In the steady state, kk / (kk + ss − kk·ss) is the floor etch rate divided by that of an open surface with the same ss.

For a flight from one side wall to the other, s is the landing depth minus the starting depth, divided by the trench width. In the cross-section, s/√(1 + s²) is the sine of the flight's angle to the wall normal.
-/

open Real

namespace FloorEtchRateInALong

/-- The fractions of entering radicals that leave without reaching the floor, leave after re-emission from the floor, and react at the floor add up to 1. -/
theorem radical_fractions_sum_to_one (kk ss : ℝ) (hkk : 0 < kk) (hss : 0 < ss) (hne : kk + ss - kk * ss ≠ 0) :
    1 - kk + (kk * (1 - ss) + ss) * kk / (kk + ss - kk * ss) = 1 := by
  field_simp
  ring

/-- The derivative of the etch rate ratio with respect to the transmission probability kk, at fixed reaction probability ss, is ss / (kk + ss − kk·ss)². -/
theorem deriv_etch_rate_ratio_wrt_transmission_probability (kk ss : ℝ) (hkk : 0 < kk) (hss : 0 < ss) (hne : kk + ss - kk * ss ≠ 0)
    (hne1 : (kk + ss - kk * ss) ^ 2 ≠ 0) :
    deriv (fun kk ↦ kk / (kk + ss - kk * ss)) kk = ss / (kk + ss - kk * ss) ^ 2 := by
  have hder : HasDerivAt (fun kk ↦ kk / (kk + ss - kk * ss)) _ kk :=
    (hasDerivAt_id' _).fun_div (((hasDerivAt_id' _).add_const ss).fun_sub ((hasDerivAt_id' _).mul_const ss)) hne
  rw [hder.deriv]
  ring

/-- The derivative of the etch rate ratio with respect to the reaction probability ss, at fixed transmission probability kk, is −kk·(1 − kk) / (kk + ss − kk·ss)². -/
theorem deriv_etch_rate_ratio_wrt_reaction_probability (kk ss : ℝ) (hkk : 0 < kk) (hss : 0 < ss) (hne : kk + ss - kk * ss ≠ 0)
    (hne1 : (kk + ss - kk * ss) ^ 2 ≠ 0) :
    deriv (fun ss ↦ kk / (kk + ss - kk * ss)) ss = (-kk) * (1 - kk) / (kk + ss - kk * ss) ^ 2 := by
  have hder : HasDerivAt (fun ss ↦ kk / (kk + ss - kk * ss)) _ ss :=
    (hasDerivAt_const _ kk).fun_div (((hasDerivAt_id' _).const_add kk).fun_sub ((hasDerivAt_id' _).const_mul kk)) hne
  rw [hder.deriv]
  ring

/-- For a flight to a deeper point on the opposite wall, the derivative of half the sine of the flight angle with respect to s, the depth difference divided by the trench width, is 1 / (2·(√(1 + s²))³). -/
theorem deriv_half_sine_wrt_scaled_depth_difference (s : ℝ) (hs : 0 < s) :
    deriv (fun s ↦ s / (2 * √(1 + s ^ 2))) s = 1 / (√(1 + s ^ 2)) ^ 3 / 2 := by
  have hder : HasDerivAt (fun s ↦ s / (2 * √(1 + s ^ 2))) _ s :=
    (hasDerivAt_id' _).fun_div (((((hasDerivAt_id' _).fun_pow 2).const_add 1).sqrt (by positivity)).const_mul 2) (by positivity)
  rw [hder.deriv]
  field_simp
  rw [Real.sq_sqrt (by positivity)]
  ring

end FloorEtchRateInALong
